import Mathlib

/-!
# Silicon growth from disilane: hydrogen coverage, reaction order and error propagation

Silicon grows from disilane at pressure p in steady state: adsorption needs two vacant sites, and hydrogen desorbs in first order. With hydrogen coverage θ (z in the theorems), the growth rate is R = ap(1−θ)² = R∞θ, where a and R∞ depend only on temperature; x = ap/R∞. The reaction order is m = (1−θ)/(1+θ). The apparent activation energy is mE* + (1−m)E_d, where E* = E_s − k_BT/2, and E_s and E_d are the activation energies of sticking and desorption.

Rates and apparent activation energies at two pressures, with reaction orders u and v respectively, determine E_s and E_d. To first order, errors ε₁, ε₂ in the two values of ln R shift each inferred order m by −m(1−m²)(ε₁−ε₂)/(2(u−v)). This shifts E_s and E_d each by −(E_d−E*)(ε₁−ε₂)/(2(u−v)²) times its own polynomial in u and v.
-/

open Real

namespace SiliconGrowthFromDisilaneHydrogenCoverage

/-- At positive coverage z, the reaction order m = (1−z)/(1+z) satisfies z·dm/dz = −(1−m²)/2. -/
theorem reaction_order_log_derivative_in_coverage (z : ℝ) (hz : 0 < z) :
    z * deriv (fun z ↦ (1 - z) / (1 + z)) z = (-(1 - ((1 - z) / (1 + z)) ^ 2)) / 2 := by
  have hder : HasDerivAt (fun z ↦ (1 - z) / (1 + z)) _ z :=
    ((hasDerivAt_id' _).const_sub 1).fun_div ((hasDerivAt_id' _).const_add 1) (by positivity)
  rw [hder.deriv]
  field_simp
  ring

/-- For positive reaction orders u and v, the polynomial that carries the rate errors into the sticking energy E_s factors as (u−v)(1−u)(1−v)(1+u+v). -/
theorem sticking_energy_error_polynomial_factors (u v : ℝ) (hu : 0 < u) (hv : 0 < v) :
    (1 - v) * u * (1 - u ^ 2) - (1 - u) * v * (1 - v ^ 2) = (u - v) * (1 - u) * (1 - v) * (1 + u + v) := by
  ring

/-- For positive reaction orders u and v, the polynomial that carries the rate errors into the desorption energy E_d factors as (u−v)uv(u+v). -/
theorem desorption_energy_error_polynomial_factors (u v : ℝ) (hu : 0 < u) (hv : 0 < v) :
    u * v * (1 - v ^ 2) - v * u * (1 - u ^ 2) = (u - v) * u * v * (u + v) := by
  ring

/-- For positive reduced pressure x, the coverage θ = 1 − 2/(1+√(1+4x)) satisfies the steady-state balance x(1−θ)² = θ. -/
theorem coverage_formula_solves_steady_state_balance (x : ℝ) (hx : 0 < x) :
    x * (2 / (1 + √(1 + 4 * x))) ^ 2 = 1 - 2 / (1 + √(1 + 4 * x)) := by
  grind

end SiliconGrowthFromDisilaneHydrogenCoverage
